import Mathlib

/-!
# Axial decay of radicals in a flow tube with back-diffusion

Dilute radicals in an endless tube move with plug-flow velocity us, diffuse with constant diffusivity Ds and are lost with first-order frequency ks. A plane source at x = 0 releases Ss radicals per unit area and time; x increases downstream. The state is steady, the density bounded, and us, Ds, ks, Ss are positive.

Away from the source, the cross-section-averaged density n obeys Ds·n″ − us·n′ − ks·n = 0, with primes denoting x-derivatives. With the velocity ss = √(us² + 4·Ds·ks), the characteristic roots are bs and −qs, where bs = (ss + us)/(2·Ds) is the upstream decay constant and qs = (ss − us)/(2·Ds) the downstream one.

The theorems take as given the downstream profile ndn = (Ss/ss)·exp(−qs·x) and the upstream profile nup = (Ss/ss)·exp(bs·x). Gdn and Gup are their total fluxes us·n − Ds·n′, counted positive toward increasing x.
-/

open Real

namespace AxialDecayOfRadicalsInA

/-- The upstream decay constant exceeds the downstream one by us/Ds, the flow velocity divided by the diffusivity. -/
theorem decay_constants_difference (Ds ks us ss bs qs : ℝ) (hDs : 0 < Ds) (hks : 0 < ks) (hus : 0 < us)
    (ess : ss = √(us ^ 2 + 4 * Ds * ks)) (ebs : bs = (ss + us) / (2 * Ds))
    (eqs : qs = (ss - us) / (2 * Ds)) :
    bs - qs = us / Ds := by
  subst eqs ebs ess
  ring

/-- The upstream and downstream decay constants add up to ss/Ds. -/
theorem decay_constants_sum (Ds ks us ss bs qs : ℝ) (hDs : 0 < Ds) (hks : 0 < ks) (hus : 0 < us)
    (ess : ss = √(us ^ 2 + 4 * Ds * ks)) (ebs : bs = (ss + us) / (2 * Ds))
    (eqs : qs = (ss - us) / (2 * Ds)) :
    bs + qs = ss / Ds := by
  subst eqs ebs ess
  ring

/-- At fixed diffusivity and loss frequency, the derivative of the downstream decay constant qs with respect to the flow velocity us is −qs/ss. -/
theorem downstream_decay_constant_deriv_flow_velocity (Ds ks us ss qs : ℝ) (hDs : 0 < Ds) (hks : 0 < ks) (hus : 0 < us)
    (ess : ss = √(us ^ 2 + 4 * Ds * ks)) (eqs : qs = (ss - us) / (2 * Ds)) :
    deriv (fun us ↦ (√(us ^ 2 + 4 * Ds * ks) - us) / (2 * Ds)) us = (-qs) / ss := by
  subst eqs ess
  have hder : HasDerivAt (fun us ↦ (√(us ^ 2 + 4 * Ds * ks) - us) / (2 * Ds)) _ us :=
    (((((hasDerivAt_id' _).fun_pow 2).add_const (4 * Ds * ks)).sqrt (by positivity)).fun_sub (hasDerivAt_id' _)).div_const (2 * Ds)
  rw [hder.deriv]
  field_simp
  ring

/-- At fixed diffusivity and flow velocity, the derivative of the downstream decay constant qs with respect to the loss frequency ks is 1/ss. -/
theorem downstream_decay_constant_deriv_loss_frequency (Ds ks us ss : ℝ) (hDs : 0 < Ds) (hks : 0 < ks) (hus : 0 < us)
    (ess : ss = √(us ^ 2 + 4 * Ds * ks)) :
    deriv (fun ks ↦ (√(us ^ 2 + 4 * Ds * ks) - us) / (2 * Ds)) ks = 1 / ss := by
  subst ess
  have hder : HasDerivAt (fun ks ↦ (√(us ^ 2 + 4 * Ds * ks) - us) / (2 * Ds)) _ ks :=
    (((((hasDerivAt_id' _).const_mul (4 * Ds)).const_add (us ^ 2)).sqrt (by positivity)).sub_const us).div_const (2 * Ds)
  rw [hder.deriv]
  field_simp
  ring

/-- At x > 0, the total flux of the downstream profile, carried by flow and diffusion together, equals Ds·bs times the density ndn. -/
theorem downstream_flux_proportional_to_density (x Ds ks us Ss ss qs ndn Gdn bs : ℝ) (hx : 0 < x) (hDs : 0 < Ds) (hks : 0 < ks)
    (hus : 0 < us) (hSs : 0 < Ss) (ess : ss = √(us ^ 2 + 4 * Ds * ks))
    (eqs : qs = (ss - us) / (2 * Ds)) (endn : ndn = Ss / ss * exp ((-qs) * x))
    (eGdn : Gdn = us * ndn - Ds * deriv (fun x ↦ Ss / √(us ^ 2 + 4 * Ds * ks) * exp ((-((√(us ^ 2 + 4 * Ds * ks) - us) / (2 * Ds))) * x)) x)
    (ebs : bs = (ss + us) / (2 * Ds)) :
    Gdn = Ds * bs * ndn := by
  subst ebs eGdn endn eqs ess
  have hder : HasDerivAt (fun x ↦ Ss / √(us ^ 2 + 4 * Ds * ks) * exp ((-((√(us ^ 2 + 4 * Ds * ks) - us) / (2 * Ds))) * x)) _ x :=
    ((hasDerivAt_id' _).const_mul (-((√(us ^ 2 + 4 * Ds * ks) - us) / (2 * Ds)))).exp.const_mul (Ss / √(us ^ 2 + 4 * Ds * ks))
  rw [hder.deriv]
  field_simp
  ring

/-- For the upstream profile formula nup = (Ss/ss)·exp(bs·x), continued to x > 0, the flux expression us·nup − Ds·nup′ equals −Ds·qs·nup. -/
theorem continued_upstream_profile_flux_proportional_to_density (x Ds ks us Ss ss bs nup Gup qs : ℝ) (hx : 0 < x) (hDs : 0 < Ds) (hks : 0 < ks)
    (hus : 0 < us) (hSs : 0 < Ss) (ess : ss = √(us ^ 2 + 4 * Ds * ks))
    (ebs : bs = (ss + us) / (2 * Ds)) (enup : nup = Ss / ss * exp (bs * x))
    (eGup : Gup = us * nup - Ds * deriv (fun x ↦ Ss / √(us ^ 2 + 4 * Ds * ks) * exp ((√(us ^ 2 + 4 * Ds * ks) + us) / (2 * Ds) * x)) x)
    (eqs : qs = (ss - us) / (2 * Ds)) :
    Gup = (-Ds) * qs * nup := by
  subst eqs eGup enup ebs ess
  have hder : HasDerivAt (fun x ↦ Ss / √(us ^ 2 + 4 * Ds * ks) * exp ((√(us ^ 2 + 4 * Ds * ks) + us) / (2 * Ds) * x)) _ x :=
    ((hasDerivAt_id' _).const_mul ((√(us ^ 2 + 4 * Ds * ks) + us) / (2 * Ds))).exp.const_mul (Ss / √(us ^ 2 + 4 * Ds * ks))
  rw [hder.deriv]
  field_simp
  ring

/-- The net flux through a plane at x > 0, as a fraction of the production Ss, equals (1 + us/ss)/2 times exp(−qs·x). -/
theorem downstream_flux_fraction_of_production (x Ds ks us Ss ss qs ndn Gdn : ℝ) (hx : 0 < x) (hDs : 0 < Ds) (hks : 0 < ks)
    (hus : 0 < us) (hSs : 0 < Ss) (ess : ss = √(us ^ 2 + 4 * Ds * ks))
    (eqs : qs = (ss - us) / (2 * Ds)) (endn : ndn = Ss / ss * exp ((-qs) * x))
    (eGdn : Gdn = us * ndn - Ds * deriv (fun x ↦ Ss / √(us ^ 2 + 4 * Ds * ks) * exp ((-((√(us ^ 2 + 4 * Ds * ks) - us) / (2 * Ds))) * x)) x) :
    Gdn / Ss = (1 + us / ss) / 2 * exp ((-qs) * x) := by
  subst eGdn endn eqs ess
  have hder : HasDerivAt (fun x ↦ Ss / √(us ^ 2 + 4 * Ds * ks) * exp ((-((√(us ^ 2 + 4 * Ds * ks) - us) / (2 * Ds))) * x)) _ x :=
    ((hasDerivAt_id' _).const_mul (-((√(us ^ 2 + 4 * Ds * ks) - us) / (2 * Ds)))).exp.const_mul (Ss / √(us ^ 2 + 4 * Ds * ks))
  rw [hder.deriv]
  field_simp
  ring

end AxialDecayOfRadicalsInA
